import Mathlib

/-!
# Spin-channel potentials and magnetoresistance of a spin valve

Current flows perpendicular to the layers of a spin valve: two identical magnets, each of thickness t, separated by a spacer with zero resistance and no spin flips. Up and down electrons form two channels that obey Ohm's law and are joined at the outer ends of the stack. In a magnet, p and q are the majority and minority channel resistances per unit length, ell is the spin-diffusion length, and a is the ratio of minority to majority resistance. The position x is measured from the spacer, which is reduced to the plane x = 0.

With antiparallel magnetisations and up as the majority spin on the left, the up-minus-down potential difference divided by the total current is ell·(q − p)/(2·cosh(t/ell)) times sinh((t + x)/ell) in the left magnet and sinh((t − x)/ell) in the right one. Without spin flips, the magnetoresistance ratio (R_AP − R_P)/R_P, antiparallel against parallel, is (1 − a)²/(4a).
-/

open Real

namespace SpinChannelPotentialsAndMagnetoresistanceOf

/-- For the antiparallel profile of the potential difference between the spin channels, per unit total current, the left-hand slope minus the right-hand slope at the spacer equals q − p. -/
theorem antiparallel_potential_difference_slope_jump_at_spacer (p q t ell : ℝ) (hp : 0 < p) (hq : 0 < q) (ht : 0 < t) (hell : 0 < ell) :
    deriv (fun x ↦ ell * (q - p) / (2 * cosh (t / ell)) * sinh ((t + x) / ell)) 0 - deriv (fun x ↦ ell * (q - p) / (2 * cosh (t / ell)) * sinh ((t - x) / ell)) 0 = q - p := by
  have hder1 : HasDerivAt (fun x ↦ ell * (q - p) / (2 * cosh (t / ell)) * sinh ((t + x) / ell)) _ 0 :=
    (((hasDerivAt_id' _).const_add t).div_const ell).sinh.const_mul (ell * (q - p) / (2 * cosh (t / ell)))
  have hder2 : HasDerivAt (fun x ↦ ell * (q - p) / (2 * cosh (t / ell)) * sinh ((t - x) / ell)) _ 0 :=
    (((hasDerivAt_id' _).const_sub t).div_const ell).sinh.const_mul (ell * (q - p) / (2 * cosh (t / ell)))
  rw [hder1.deriv, hder2.deriv]
  field_simp
  ring

/-- The magnetoresistance ratio (1 − a)²/(4a) equals β²/(1 − β²), where β = (a − 1)/(a + 1) is the resistance asymmetry of the two spin channels in a magnet. -/
theorem magnetoresistance_ratio_eq_in_terms_of_asymmetry (a : ℝ) (ha : 0 < a) (hne : 1 - ((a - 1) / (a + 1)) ^ 2 ≠ 0) :
    (1 - a) ^ 2 / (4 * a) = ((a - 1) / (a + 1)) ^ 2 / (1 - ((a - 1) / (a + 1)) ^ 2) := by
  grind

end SpinChannelPotentialsAndMagnetoresistanceOf
